import Mathlib

/-!
# Interpolated double counting in DFT+U: the spin sum and the effect of a wrong weight

A DFT+U shell has m orbitals per spin, collinear occupation matrices nₛ, mean fillings n̄ₛ = Tr(nₛ)/m and interaction u = U−J. Define the spin sums Ds = ΣₛTr(nₛ−n̄ₛ)² and Ss = Σₛm·n̄ₛ(1−n̄ₛ). Interpolating with weight a between around-mean-field (a=0) and fully localised (a=1) double counting gives the energy correction (u/2)(a·Ss−Ds) and, at fixed a, the potential −u[nₛ−(1−a)n̄ₛ−a/2]. These expressions are taken as given. The correct weight, Ds/Ss, makes the energy correction vanish.

In the spin-sum theorem, nb is the average of the two mean fillings and mu is half their difference. In the energy theorem, b is the ratio of the weight used to the correct weight. In the potential theorem, b is a weight replacing a, nb is one channel's mean filling n̄ₛ, and x1 is an eigenvalue of nₛ.
-/

open Real

namespace InterpolatedDoubleCountingInDftU

/-- For spin channels with mean fillings nb + mu and nb − mu, the sum of m·n̄ₛ(1 − n̄ₛ) over both spins equals 2m[nb(1 − nb) − mu²]. -/
theorem spin_sum_in_terms_of_mean_filling_and_polarisation (nb mu m : ℝ) (hm : 0 < m) :
    m * ((nb + mu) * (1 - nb - mu) + (nb - mu) * (1 - nb + mu)) = 2 * m * (nb * (1 - nb) - mu ^ 2) := by
  ring

/-- For positive Ds and Ss, the energy correction evaluated at b times the correct weight Ds/Ss equals (u/2)(b − 1)·Ds. -/
theorem energy_correction_at_rescaled_weight (b u Ds Ss : ℝ) (hDs : 0 < Ds) (hSs : 0 < Ss) :
    u / 2 * (b * Ds / Ss * Ss - Ds) = u / 2 * (b - 1) * Ds := by
  field_simp

/-- Replacing the weight a by b shifts the potential on an orbital of occupation x1, in a spin channel of mean filling nb, by u(b − a)(1/2 − nb). The shift does not depend on x1. -/
theorem potential_shift_from_change_of_weight (x1 a b u nb : ℝ) :
    (-u) * (x1 - (1 - b) * nb - b / 2) + u * (x1 - (1 - a) * nb - a / 2) = u * (b - a) * (1 / 2 - nb) := by
  ring

end InterpolatedDoubleCountingInDftU
